import Mathlib

/-!
# Sheet conductance of straight Fermi arcs

A surface carries straight Fermi arcs of wavevector length kk and speed vv, each with a time-reversed partner of opposite velocity. Electrons scatter elastically and incoherently into the partner at total rate Gam, and not into other pairs; the transport mean free path is lam = vv/(2·Gam). The following formulas are taken as given. In weak-field Boltzmann theory, one arc perpendicular to the current has sheet conductance kk·lam/(2π), in units of e²/h. For uncorrelated point scatterers of areal density nn and matrix element of size ww (energy times area), Fermi's golden rule gives Gam; hb is ħ. For one pair of arcs, a strip of length len and width wid has Landauer resistance R = (2π/(kk·wid))·(1 + len/(2·lam)), in units of h/e². An arc whose velocity makes angle t with the applied field has a transverse response proportional to cos t·sin t.
-/

open Real

namespace SheetConductanceOfStraightFermiArcs

/-- With the golden-rule rate Gam = (2π/hb)·nn·ww²·kk/(4π²·hb·vv) and mean free path vv/(2·Gam), the sheet conductance of one arc, in units of e²/h, equals hb²·vv²/(2·nn·ww²). This is quadratic in the speed and independent of the arc length. -/
theorem arc_conductance_for_point_scatterers (kk hb nn ww vv Gam : ℝ) (hkk : 0 < kk) (hhb : 0 < hb) (hnn : 0 < nn) (hww : 0 < ww)
    (hvv : 0 < vv) (eGam : Gam = 2 * π / hb * nn * ww ^ 2 * kk / (4 * π ^ 2 * hb * vv)) :
    kk * (vv / (2 * Gam)) / (2 * π) = hb ^ 2 * vv ^ 2 / (2 * nn * ww ^ 2) := by
  subst eGam
  field_simp
  ring

/-- The sheet conductance of a pair of arcs, defined from the strip's Landauer resistance as 1/(wid·dR/dlen), equals 2·kk·lam/(2π) in units of e²/h, twice the Boltzmann value for one arc. -/
theorem landauer_pair_conductance_eq_twice_arc_conductance (len wid kk lam : ℝ) (hlen : 0 < len) (hwid : 0 < wid) (hkk : 0 < kk) (hlam : 0 < lam)
    (hne : wid * deriv (fun len ↦ 2 * π / (kk * wid) * (1 + len / (2 * lam))) len ≠ 0) :
    1 / (wid * deriv (fun len ↦ 2 * π / (kk * wid) * (1 + len / (2 * lam))) len) = 2 * kk * lam / (2 * π) := by
  have hder : HasDerivAt (fun len ↦ 2 * π / (kk * wid) * (1 + len / (2 * lam))) _ len :=
    (((hasDerivAt_id' _).div_const (2 * lam)).const_add 1).const_mul (2 * π / (kk * wid))
  rw [hder.deriv]
  field_simp

/-- The angular factors of the transverse response for the mirror-image tilts t and −t sum to zero. -/
theorem transverse_angular_factors_cancel_for_mirror_tilts (t : ℝ) :
    cos t * sin t + cos (-t) * sin (-t) = 0 := by
  norm_num

end SheetConductanceOfStraightFermiArcs
